import Mathlib

/-!
# The quadratic equation for the resonance pole of a level coupled to a semi-elliptic band

A level of energy E₀ is coupled to a continuous band −W ≤ E ≤ W with spectral density J(E) = (λ/π)√(W²−E²). Below the real axis, the level's resolvent element has the denominator f = (1−λ)z−E₀−iλ√(W²−z²) on the first sheet, and f_II, with the opposite sign of the root, on the second. The resonance pole is a zero of f_II and hence of the product f·f_II = ((1−λ)z−E₀)²+λ²(W²−z²).

In the theorems, zz is the energy variable z, ea is the level energy E₀ measured from the band centre, ww is the band half-width W, and ll is the dimensionless coupling λ = 2v²/W², where v² is the integral of J over the band. The theorems are algebraic identities, stated for real positive values of these variables.
-/

open Real

namespace TheQuadraticEquationForTheResonance

/-- The expression ((1−λ)z−E₀)² + λ²(W²−z²) for the product of the first- and second-sheet denominators equals the polynomial (1−2λ)z² − 2(1−λ)E₀z + E₀² + λ²W². -/
theorem product_of_sheet_denominators_is_quadratic (zz ea ww ll : ℝ) (hzz : 0 < zz) (hea : 0 < ea) (hww : 0 < ww) (hll : 0 < ll) :
    ((1 - ll) * zz - ea) ^ 2 + ll ^ 2 * (ww ^ 2 - zz ^ 2) = (1 - 2 * ll) * zz ^ 2 - 2 * (1 - ll) * ea * zz + ea ^ 2 + ll ^ 2 * ww ^ 2 := by
  ring

/-- The discriminant of the polynomial (1−2λ)z² − 2(1−λ)E₀z + E₀² + λ²W² in z equals −4λ²((1−2λ)W² − E₀²). -/
theorem discriminant_of_pole_quadratic (ea ww ll : ℝ) (hea : 0 < ea) (hww : 0 < ww) (hll : 0 < ll) :
    (2 * (1 - ll) * ea) ^ 2 - 4 * (1 - 2 * ll) * (ea ^ 2 + ll ^ 2 * ww ^ 2) = (-4) * ll ^ 2 * ((1 - 2 * ll) * ww ^ 2 - ea ^ 2) := by
  ring

end TheQuadraticEquationForTheResonance
